import Mathlib

/-!
# Amplification factor of the Douglas scheme for heat conduction in a box

Heat conduction with constant diffusivity D in a rectangular box is computed on a uniform grid with cell widths Δᵢ and time step Δt. The bottom is held at a fixed temperature, from which temperatures are measured; the other faces are insulated. The Douglas scheme takes each step in three stages, each implicit in one direction.

For one cosine mode with wavenumbers qᵢ, a1, a2 and a3 are the values of aᵢ = (2DΔt/Δᵢ²) sin²(qᵢΔᵢ/2), all taken positive. The mode's amplitude is u before the step, v1 and v2 after the first two stages, and w after the step. The source term s is Δt times the mode amplitude of the step-averaged heating rate (power density over volumetric heat capacity); u and s are taken positive. S is the sum of the aᵢ, P the product of the 1 + aᵢ. The amplification factors are g for Douglas and gc for Crank–Nicolson.
-/

open Real

namespace AmplificationFactorOfTheDouglasScheme

/-- The three stages of a Douglas step together multiply the mode's old amplitude by g = 1 − 2S/P and add the source term divided by P. -/
theorem douglas_stages_combine_to_single_update (a1 a2 a3 u s P S g v1 v2 w : ℝ) (ha1 : 0 < a1) (ha2 : 0 < a2) (ha3 : 0 < a3)
    (hu : 0 < u) (hs : 0 < s) (eP : P = (1 + a1) * (1 + a2) * (1 + a3))
    (eS : S = a1 + a2 + a3) (eg : g = 1 - 2 * S / P)
    (ev1 : v1 = ((1 - a1 - 2 * a2 - 2 * a3) * u + s) / (1 + a1))
    (ev2 : v2 = (v1 + a2 * u) / (1 + a2)) (ew : w = (v2 + a3 * u) / (1 + a3)) :
    w = g * u + s / P := by
  subst ew ev2 ev1 eg eS eP
  field_simp
  ring

/-- One plus the Douglas amplification factor equals 2(1 + a1a2 + a1a3 + a2a3 + a1a2a3)/P. -/
theorem one_add_douglas_factor_eq (a1 a2 a3 P S g : ℝ) (ha1 : 0 < a1) (ha2 : 0 < a2) (ha3 : 0 < a3)
    (eP : P = (1 + a1) * (1 + a2) * (1 + a3)) (eS : S = a1 + a2 + a3)
    (eg : g = 1 - 2 * S / P) :
    1 + g = 2 * (1 + a1 * a2 + a1 * a3 + a2 * a3 + a1 * a2 * a3) / P := by
  subst eg eS eP
  field_simp
  ring

/-- The Douglas amplification factor minus the Crank–Nicolson factor equals 2S(P − 1 − S)/(P(1 + S)). -/
theorem douglas_factor_sub_crank_nicolson_factor (a1 a2 a3 P S g gc : ℝ) (ha1 : 0 < a1) (ha2 : 0 < a2) (ha3 : 0 < a3)
    (eP : P = (1 + a1) * (1 + a2) * (1 + a3)) (eS : S = a1 + a2 + a3)
    (eg : g = 1 - 2 * S / P) (egc : gc = (1 - S) / (1 + S)) :
    g - gc = 2 * S * (P - 1 - S) / (P * (1 + S)) := by
  subst egc eg eS eP
  field_simp
  ring

end AmplificationFactorOfTheDouglasScheme
